import Mathlib

/-!
# Chlorine coverage and etch burst of gallium arsenide under a switched Ar⁺ beam

A gallium arsenide surface receives a constant flux of Cl atoms while an Ar⁺ beam is switched on and off. Each site holds at most one Cl atom, and chlorine leaves only with solid atoms (Ga or As) removed by ions, at a rate proportional to the coverage, the fraction of occupied sites. All parameters are constant.

Per area and time, sg is the number of Cl atoms that would stick to an entirely empty surface, and yi the number of solid atoms removed at full coverage. v is the number of Cl atoms carried off per removed solid atom, and Ns the number of sites per area.

q0 is the coverage at the latest switching of the beam. With the beam on, q is the coverage at time t after switch-on, qs the steady coverage and r the relaxation rate. With the beam off, qoff is the coverage at time td after switch-off.
-/

open Real

namespace ChlorineCoverageAndEtchBurstOf

/-- With the beam on, the coverage that relaxes exponentially from q0 towards qs at the rate r satisfies the chlorine balance: Ns times its time derivative equals the uptake sg·(1 − q) minus the removal v·yi·q. -/
theorem beam_on_coverage_satisfies_chlorine_balance (t sg yi v Ns q0 qs r q : ℝ) (ht : 0 < t) (hsg : 0 < sg) (hyi : 0 < yi) (hv : 0 < v)
    (hNs : 0 < Ns) (hq0 : 0 < q0) (eqs : qs = sg / (sg + v * yi))
    (er : r = (sg + v * yi) / Ns) (eq : q = qs + (q0 - qs) * exp ((-r) * t)) :
    Ns * deriv (fun t ↦ sg / (sg + v * yi) + (q0 - sg / (sg + v * yi)) * exp ((-((sg + v * yi) / Ns)) * t)) t = sg * (1 - q) - v * yi * q := by
  subst eq er eqs
  have hder : HasDerivAt (fun t ↦ sg / (sg + v * yi) + (q0 - sg / (sg + v * yi)) * exp ((-((sg + v * yi) / Ns)) * t)) _ t :=
    (((hasDerivAt_id' _).const_mul (-((sg + v * yi) / Ns))).exp.const_mul (q0 - sg / (sg + v * yi))).const_add (sg / (sg + v * yi))
  rw [hder.deriv]
  field_simp
  ring

/-- At the moment the beam is switched on, the exponential expression for the coverage has the value q0. -/
theorem beam_on_coverage_at_switch_on (sg yi v Ns q0 : ℝ) (hsg : 0 < sg) (hyi : 0 < yi) (hv : 0 < v) (hNs : 0 < Ns)
    (hq0 : 0 < q0) :
    sg / (sg + v * yi) + (q0 - sg / (sg + v * yi)) * exp ((-((sg + v * yi) / Ns)) * 0) = q0 := by
  norm_num

/-- The number of solid atoms removed per area in excess of steady etching when the beam stays on, yi·(q0 − qs)/r, equals Ns·(q0 − qs)·(1 − qs)/v. Here Ns·(q0 − qs) is the difference in stored chlorine per area between the initial and the steady coverage. -/
theorem excess_removal_eq_stored_chlorine_form (sg yi v Ns q0 qs r : ℝ) (hsg : 0 < sg) (hyi : 0 < yi) (hv : 0 < v) (hNs : 0 < Ns)
    (hq0 : 0 < q0) (eqs : qs = sg / (sg + v * yi)) (er : r = (sg + v * yi) / Ns) :
    yi * (q0 - qs) / r = Ns * (q0 - qs) * (1 - qs) / v := by
  subst er eqs
  field_simp
  ring

/-- With the beam off, the coverage whose empty fraction decays exponentially from 1 − q0 at the rate sg/Ns satisfies the chlorine balance: Ns times its time derivative equals the uptake sg·(1 − qoff). -/
theorem beam_off_coverage_satisfies_chlorine_balance (td sg Ns q0 qoff : ℝ) (htd : 0 < td) (hsg : 0 < sg) (hNs : 0 < Ns) (hq0 : 0 < q0)
    (eqoff : qoff = 1 - (1 - q0) * exp ((-sg) * td / Ns)) :
    Ns * deriv (fun td ↦ 1 - (1 - q0) * exp ((-sg) * td / Ns)) td = sg * (1 - qoff) := by
  subst eqoff
  have hder : HasDerivAt (fun td ↦ 1 - (1 - q0) * exp ((-sg) * td / Ns)) _ td :=
    ((((hasDerivAt_id' _).const_mul (-sg)).div_const Ns).exp.const_mul (1 - q0)).const_sub 1
  rw [hder.deriv]
  field_simp
  ring

end ChlorineCoverageAndEtchBurstOf
